import Mathlib

/-!
# Hot-atom abstraction of adsorbed hydrogen: probability and order in coverage

D atoms strike a Ni(100) surface partly covered with H. Some become hot atoms, which move from site to site until they abstract an adsorbed H atom as HD or stick at an empty site; there is no other loss. Each visit finds an occupied site with probability t, the H coverage (fraction of sites occupied), independently of earlier visits. The reaction probability per visit to an occupied site is r, and the sticking probability per visit to an empty site is s; both are positive and the same at every visit. A visit ends the motion with probability w = r t + s (1 − t). The probability that a hot atom ends by abstraction is taken as P = r t / w, and n denotes the ratio s / w.
-/

open Real

namespace HotAtomAbstractionOfAdsorbedHydrogen

/-- The local order of the abstraction probability in coverage, d ln P / d ln t at fixed r and s, equals n = s / w. -/
theorem local_order_of_abstraction_eq_sticking_ratio (t r s w P n : ℝ) (ht : 0 < t) (hr : 0 < r) (hs : 0 < s) (hne : w ≠ 0) (hne1 : P ≠ 0)
    (hne2 : r * t + s * (1 - t) ≠ 0) (ew : w = r * t + s * (1 - t)) (eP : P = r * t / w)
    (en : n = s / w) :
    t * deriv (fun t ↦ r * t / (r * t + s * (1 - t))) t / P = n := by
  subst en eP ew
  have hder : HasDerivAt (fun t ↦ r * t / (r * t + s * (1 - t))) _ t :=
    ((hasDerivAt_id' _).const_mul r).fun_div (((hasDerivAt_id' _).const_mul r).fun_add (((hasDerivAt_id' _).const_sub 1).const_mul s)) hne2
  rw [hder.deriv]
  field_simp
  ring

/-- The order n equals 1 − t (r − s) / w, which expresses it through the difference between the reaction and sticking probabilities per visit. -/
theorem order_from_reaction_sticking_difference (t r s w n : ℝ) (ht : 0 < t) (hr : 0 < r) (hs : 0 < s) (hne : w ≠ 0)
    (ew : w = r * t + s * (1 - t)) (en : n = s / w) :
    1 - t * (r - s) / w = n := by
  subst en ew
  grind

/-- The odds of abstraction against sticking, P / (1 − P), equal the ratio r / s times the ratio of occupied to empty sites, t / (1 − t). -/
theorem odds_of_abstraction_against_sticking (t r s w P : ℝ) (ht : 0 < t) (hr : 0 < r) (hs : 0 < s) (hne : w ≠ 0) (hne1 : 1 - P ≠ 0)
    (hne2 : 1 - t ≠ 0) (ew : w = r * t + s * (1 - t)) (eP : P = r * t / w) :
    P / (1 - P) = r / s * t / (1 - t) := by
  subst eP ew
  field_simp
  ring

/-- The order n equals the probability 1 − P that the hot atom ends by sticking, divided by the fraction 1 − t of empty sites. -/
theorem order_eq_sticking_fraction_div_empty_fraction (t r s w P n : ℝ) (ht : 0 < t) (hr : 0 < r) (hs : 0 < s) (hne : w ≠ 0) (hne1 : 1 - t ≠ 0)
    (ew : w = r * t + s * (1 - t)) (eP : P = r * t / w) (en : n = s / w) :
    (1 - P) / (1 - t) = n := by
  subst en eP ew
  field_simp
  ring

/-- At fixed r and s, the derivative of the order s / w with respect to the coverage t is −s (r − s) / w². -/
theorem coverage_derivative_of_order (t r s w : ℝ) (ht : 0 < t) (hr : 0 < r) (hs : 0 < s) (hne : r * t + s * (1 - t) ≠ 0)
    (hne1 : w ^ 2 ≠ 0) (ew : w = r * t + s * (1 - t)) :
    deriv (fun t ↦ s / (r * t + s * (1 - t))) t = (-s) * (r - s) / w ^ 2 := by
  subst ew
  have hder : HasDerivAt (fun t ↦ s / (r * t + s * (1 - t))) _ t :=
    (hasDerivAt_const _ s).fun_div (((hasDerivAt_id' _).const_mul r).fun_add (((hasDerivAt_id' _).const_sub 1).const_mul s)) hne
  rw [hder.deriv]
  ring

end HotAtomAbstractionOfAdsorbedHydrogen
